import Mathlib

/-!
# Current noise of a thin-film transistor with noisy contacts

A polycrystalline silicon thin-film transistor is treated as an ohmic channel in series with its contacts, at constant terminal voltage V. The channel has length L and resistance r·L, so r is its resistance per length. Rc is the total contact resistance, including the lightly doped regions at source and drain. Both resistances fluctuate slightly and independently of each other. The spectral density of the channel resistance fluctuations, divided by the squared channel resistance, is a/L, which makes the spectral density itself a·r²·L. Sc is the spectral density of the contact resistance fluctuations. The relative current noise is the spectral density of the current fluctuations caused by these resistance fluctuations, divided by the squared current. The fraction of the voltage that drops across the contacts is q = Rc/(r·L + Rc).
-/

open Real

namespace CurrentNoiseOfAThinFilm

/-- The derivative of the current with respect to a small added series resistance x, taken at x = 0 and divided by the unperturbed current, is −1/(r·L + Rc). -/
theorem relative_current_response_to_resistance_change (L r Rc V : ℝ) (hL : 0 < L) (hr : 0 < r) (hRc : 0 < Rc) (hV : 0 < V)
    (hne : r * L + Rc + 0 ≠ 0) :
    deriv (fun x ↦ V / (r * L + Rc + x)) 0 / (V / (r * L + Rc)) = (-1) / (r * L + Rc) := by
  have hder : HasDerivAt (fun x ↦ V / (r * L + Rc + x)) _ 0 :=
    (hasDerivAt_const _ V).fun_div ((hasDerivAt_id' _).const_add (r * L + Rc)) (by positivity)
  rw [hder.deriv]
  field_simp
  ring

/-- The spectral densities of the channel and contact resistance fluctuations are weighted by the squared derivatives of the total conductance with respect to each resistance and added. Divided by the squared conductance, this sum equals (a·r²·L + Sc)/(r·L + Rc)². -/
theorem relative_current_noise_from_conductance_derivatives (L r Rc Sc a : ℝ) (hL : 0 < L) (hr : 0 < r) (hRc : 0 < Rc) (hSc : 0 < Sc) (ha : 0 < a) :
    ((deriv (fun x ↦ 1 / (x + Rc)) (r * L)) ^ 2 * a * r ^ 2 * L + (deriv (fun y ↦ 1 / (r * L + y)) Rc) ^ 2 * Sc) * (r * L + Rc) ^ 2 = (a * r ^ 2 * L + Sc) / (r * L + Rc) ^ 2 := by
  have hder1 : HasDerivAt (fun x ↦ 1 / (x + Rc)) _ (r * L) :=
    (hasDerivAt_const _ 1).fun_div ((hasDerivAt_id' _).add_const Rc) (by positivity)
  have hder2 : HasDerivAt (fun y ↦ 1 / (r * L + y)) _ Rc :=
    (hasDerivAt_const _ 1).fun_div ((hasDerivAt_id' _).const_add (r * L)) (by positivity)
  rw [hder1.deriv, hder2.deriv]
  field_simp
  ring

/-- The derivative of the relative current noise (a·r²·L + Sc)/(r·L + Rc)² with respect to the channel length L is r·(a·r·(Rc − r·L) − 2·Sc)/(r·L + Rc)³. -/
theorem deriv_relative_current_noise_wrt_channel_length (L r Rc Sc a : ℝ) (hL : 0 < L) (hr : 0 < r) (hRc : 0 < Rc) (hSc : 0 < Sc) (ha : 0 < a) :
    deriv (fun L ↦ (a * r ^ 2 * L + Sc) / (r * L + Rc) ^ 2) L = r * (a * r * (Rc - r * L) - 2 * Sc) / (r * L + Rc) ^ 3 := by
  have hder : HasDerivAt (fun L ↦ (a * r ^ 2 * L + Sc) / (r * L + Rc) ^ 2) _ L :=
    (((hasDerivAt_id' _).const_mul (a * r ^ 2)).add_const Sc).fun_div ((((hasDerivAt_id' _).const_mul r).add_const Rc).fun_pow 2) (by positivity)
  rw [hder.deriv]
  field_simp
  ring

/-- With the voltage V·Rc/(r·L + Rc) across the contacts and the rest of V across the channel, the Joule powers of the two parts add up to V²/(r·L + Rc). -/
theorem contact_and_channel_joule_power_sum (L r Rc V : ℝ) (hL : 0 < L) (hr : 0 < r) (hRc : 0 < Rc) (hV : 0 < V) :
    (V * Rc / (r * L + Rc)) ^ 2 / Rc + (V - V * Rc / (r * L + Rc)) ^ 2 / (r * L) = V ^ 2 / (r * L + Rc) := by
  field_simp
  ring

/-- With the channel length written as (Rc/q − Rc)/r, the relative current noise becomes (a·r/Rc)·q·(1 − (1 − Sc/(a·r·Rc))·q), a polynomial in the contact voltage fraction q of degree at most two. -/
theorem relative_current_noise_in_terms_of_contact_voltage_fraction (r Rc Sc a q : ℝ) (hr : 0 < r) (hRc : 0 < Rc) (hSc : 0 < Sc) (ha : 0 < a) (hq : 0 < q) :
    (a * r ^ 2 * (Rc / q - Rc) / r + Sc) / (Rc / q) ^ 2 = a * r / Rc * q * (1 - (1 - Sc / (a * r * Rc)) * q) := by
  field_simp
  ring

end CurrentNoiseOfAThinFilm
